import Mathlib

/-!
# Surface energy and nucleation barrier of a silicon cap on a dielectric

A silicon nucleus on a flat, rigid, uniform dielectric is modelled as an unstrained continuum spherical cap without line energy. Its contact angle θ, measured inside the silicon, obeys Young's equation. The symbol g is silicon's isotropic surface energy, v its volume per atom, and dmu the chemical potential per atom of silicon supplied by the gas minus that of the bulk crystal. All are independent of nucleus size. The work of adhesion divided by g is w = 1 + cos θ, and fw = (1 + w)(2 − w)²/4 is the fraction of the full sphere that the cap fills.

For radius of curvature r, the free area 2πr²(2 − w) costs g per unit area, and the base area πr²(1 − (w − 1)²) costs −g(w − 1) per unit area. The free energy of formation is fw·[4πr²·g − 4πr³·dmu/(3v)], with critical radius 2·g·v/dmu.
-/

open Real

namespace SurfaceEnergyAndNucleationBarrierOf

/-- In units of πr²·g, the cost of creating the cap's free surface plus the cost of covering its base equals 4·fw, that is, fw times the surface energy of the full sphere. -/
theorem cap_surface_cost_eq_fraction_of_sphere_cost (w fw : ℝ) (hw : 0 < w) (efw : fw = (1 + w) * (2 - w) ^ 2 / 4) :
    2 * (2 - w) - (w - 1) * (1 - (w - 1) ^ 2) = 4 * fw := by
  subst efw
  ring

/-- At the critical radius r = 2·g·v/dmu, the cap's free energy of formation equals fw times 16π·g³·v²/(3·dmu²), the nucleation barrier of a free sphere. -/
theorem cap_free_energy_at_critical_radius (g v dmu w fw : ℝ) (hg : 0 < g) (hv : 0 < v) (hdmu : 0 < dmu) (hw : 0 < w)
    (efw : fw = (1 + w) * (2 - w) ^ 2 / 4) :
    (1 + w) * (2 - w) ^ 2 / 4 * (4 * π * (2 * g * v / dmu) ^ 2 * g - 4 * π * (2 * g * v / dmu) ^ 3 * dmu / (3 * v)) = fw * 16 * π * g ^ 3 * v ^ 2 / (3 * dmu ^ 2) := by
  subst efw
  field_simp
  ring

end SurfaceEnergyAndNucleationBarrierOf
